import Mathlib

/-!
# Closure defect of band offsets with pair-dependent screening

Three materials a, b and c form the separate interfaces a|b, b|c and c|a. The depths of their charge neutrality levels below the local vacuum level are fa, fb and fc, and their electron affinities are xa, xb and xc. At each interface, contact reduces the mismatch of the neutrality levels to a fraction of its value for a common vacuum level. These fractions are the screening factors sab, sbc and sca. The model takes the conduction band offset from i to j (edge of j minus edge of i, in electron energy) as (fj − xj) − (fi − xi) + sij·(fi − fj). The closure defect cyc is sab·(fa − fb) + sbc·(fb − fc) + sca·(fc − fa).
-/

open Real

namespace ClosureDefectOfBandOffsetsWith

/-- The conduction band offsets from a to b, from b to c and from c back to a add up to the closure defect, which contains only the screening factors and the depths of the neutrality levels. -/
theorem sum_of_band_offsets_eq_closure_defect (fa fb fc xa xb xc sab sbc sca cyc : ℝ) (hfa : 0 < fa) (hfb : 0 < fb) (hfc : 0 < fc)
    (hxa : 0 < xa) (hxb : 0 < xb) (hxc : 0 < xc) (hsab : 0 < sab) (hsbc : 0 < sbc)
    (hsca : 0 < sca) (ecyc : cyc = sab * (fa - fb) + sbc * (fb - fc) + sca * (fc - fa)) :
    fb - xb - (fa - xa) + sab * (fa - fb) + (fc - xc) - (fb - xb) + sbc * (fb - fc) + (fa - xa) - (fc - xc) + sca * (fc - fa) = cyc := by
  subst ecyc
  ring

/-- The closure defect equals the depth differences fa − fb and fb − fc, weighted by sab − sca and sbc − sca respectively and added. -/
theorem closure_defect_eq_screening_differences (fa fb fc sab sbc sca cyc : ℝ) (hfa : 0 < fa) (hfb : 0 < fb) (hfc : 0 < fc)
    (hsab : 0 < sab) (hsbc : 0 < sbc) (hsca : 0 < sca)
    (ecyc : cyc = sab * (fa - fb) + sbc * (fb - fc) + sca * (fc - fa)) :
    cyc = (sab - sca) * (fa - fb) + (sbc - sca) * (fb - fc) := by
  subst ecyc
  ring

/-- The derivative of the closure defect with respect to the neutrality level depth of material a, at fixed screening factors and fixed depths of b and c, is the difference sab − sca of the screening factors of the two interfaces that a forms. -/
theorem deriv_closure_defect_wrt_depth_a (fa fb fc sab sbc sca : ℝ) (hfa : 0 < fa) (hfb : 0 < fb) (hfc : 0 < fc) (hsab : 0 < sab)
    (hsbc : 0 < sbc) (hsca : 0 < sca) :
    deriv (fun fa ↦ sab * (fa - fb) + sbc * (fb - fc) + sca * (fc - fa)) fa = sab - sca := by
  have hder : HasDerivAt (fun fa ↦ sab * (fa - fb) + sbc * (fb - fc) + sca * (fc - fa)) _ fa :=
    ((((hasDerivAt_id' _).sub_const fb).const_mul sab).add_const (sbc * (fb - fc))).fun_add (((hasDerivAt_id' _).const_sub fc).const_mul sca)
  rw [hder.deriv]
  ring

end ClosureDefectOfBandOffsetsWith
